import Mathlib

/-!
# No slip at the dies for the Brinkman velocity profile in a microbump gap

Underfill, an incompressible Newtonian fluid, creeps in the x direction between two silicon dies, modelled as rigid parallel plates joined by an array of microbumps. H is the gap height, and z is measured from the midplane, so the dies lie at z = ±H/2. m is the viscosity, also taken as the effective Brinkman viscosity. G = −dp/dx is the negative pressure gradient. The length b is the square root of the in-plane permeability of the bumps alone. All four are positive.

The superficial velocity u(z), averaged in the plane over fluid and bumps, is modelled by the Brinkman equation m·d²u/dz² − (m/b²)·u = −G. The profile considered is

u(z) = (b²G/m)·[1 − cosh(z/b)/cosh(H/(2b))].

The theorems check that this profile meets the no-slip condition at each die.
-/

open Real

namespace NoSlipAtTheDiesFor

/-- The velocity profile u(z) is zero at the upper die, z = H/2, so it meets the no-slip condition there. -/
theorem velocity_vanishes_at_upper_die (b H G m : ℝ) (hb : 0 < b) (hH : 0 < H) (hG : 0 < G) (hm : 0 < m) :
    b ^ 2 * G / m * (1 - cosh (H / 2 / b) / cosh (H / (2 * b))) = 0 := by
  field_simp
  ring

/-- The velocity profile u(z) is zero at the lower die, z = −H/2, so it meets the no-slip condition there. -/
theorem velocity_vanishes_at_lower_die (b H G m : ℝ) (hb : 0 < b) (hH : 0 < H) (hG : 0 < G) (hm : 0 < m) :
    b ^ 2 * G / m * (1 - cosh ((-H) / 2 / b) / cosh (H / (2 * b))) = 0 := by
  simp only [Real.sinh_eq, Real.cosh_eq, Real.tanh_eq_sinh_div_cosh]
  field_simp
  ring

end NoSlipAtTheDiesFor
